import Mathlib

/-!
# Particle balance in a sealed carrier

Particles are suspended in the gas of a sealed carrier. The gas is well mixed, and particles leave it only by landing permanently on three parts of the inner surface, at rates proportional to the concentration. They neither stick together in the gas nor break up.

Vg is the gas volume and t the time since the start. q1, q2 and q3 are the deposition velocity times the area of each part, and Kq = q1 + q2 + q3 is the clearance rate. cdec is the number of airborne particles per volume at time t when Np particles are airborne at the start and none are released later. crel is that number per volume during a steady release into initially clean gas, where Np is the total number released and ts the duration of the release, so that Np / ts is the release rate.
-/

open Real

namespace ParticleBalanceInASealedCarrier

/-- For the exponentially decaying concentration cdec, the gas volume times the time derivative of the concentration equals minus the clearance rate times the concentration. -/
theorem exponential_decay_satisfies_deposition_balance (t Np Vg q1 q2 q3 Kq cdec : ℝ) (ht : 0 < t) (hNp : 0 < Np) (hVg : 0 < Vg) (hq1 : 0 < q1)
    (hq2 : 0 < q2) (hq3 : 0 < q3) (eKq : Kq = q1 + q2 + q3)
    (ecdec : cdec = Np / Vg * exp ((-Kq) * t / Vg)) :
    Vg * deriv (fun t ↦ Np / Vg * exp ((-(q1 + q2 + q3)) * t / Vg)) t = (-Kq) * cdec := by
  subst ecdec eKq
  have hder : HasDerivAt (fun t ↦ Np / Vg * exp ((-(q1 + q2 + q3)) * t / Vg)) _ t :=
    (((hasDerivAt_id' _).const_mul (-(q1 + q2 + q3))).div_const Vg).exp.const_mul (Np / Vg)
  rw [hder.deriv]
  field_simp

/-- For the concentration crel, the gas volume times the time derivative of the concentration equals the constant release rate minus the clearance rate times the concentration. -/
theorem concentration_during_steady_release_satisfies_balance (t ts Np Vg q1 q2 q3 Kq crel : ℝ) (ht : 0 < t) (hts : 0 < ts) (hNp : 0 < Np)
    (hVg : 0 < Vg) (hq1 : 0 < q1) (hq2 : 0 < q2) (hq3 : 0 < q3) (eKq : Kq = q1 + q2 + q3)
    (ecrel : crel = Np / (ts * Kq) * (1 - exp ((-Kq) * t / Vg))) :
    Vg * deriv (fun t ↦ Np / (ts * (q1 + q2 + q3)) * (1 - exp ((-(q1 + q2 + q3)) * t / Vg))) t = Np / ts - Kq * crel := by
  subst ecrel eKq
  have hder : HasDerivAt (fun t ↦ Np / (ts * (q1 + q2 + q3)) * (1 - exp ((-(q1 + q2 + q3)) * t / Vg))) _ t :=
    ((((hasDerivAt_id' _).const_mul (-(q1 + q2 + q3))).div_const Vg).exp.const_sub 1).const_mul (Np / (ts * (q1 + q2 + q3)))
  rw [hder.deriv]
  field_simp
  ring

end ParticleBalanceInASealedCarrier
